import Mathlib

/-!
# Loading of an ion-enhanced silicon etch

Fluorine atoms etch silicon under ion bombardment. Fluxes are expressed as the etch rates they would sustain if fully consumed. Atoms stick with probability s on the bare surface fraction 1−φ, and ions remove fluorinated silicon at the rate R = Iφ, the only etch path. In steady state, sJ(1−φ) = Iφ. Consumption lowers the uniform F flux from J₀ to J = J₀−bR, where b = βθ, θ is the exposed wafer fraction and β is a constant. The loading polynomial is P(R) = sbR²−(sJ₀+I+sbI)R+sJ₀I.

In the theorems, x is the ion-limited rate I, r is R, st is s, b is βθ, t is θ, a is A = sJ₀, q is k = sβ, and L is Λ = sJ₀/[I(1+sb)]. The variable j is J or J₀, as each comment specifies. All variables are positive.
-/

open Real

namespace LoadingOfAnIonEnhancedSilicon

/-- With j the F flux J, the fluorinated fraction φ = sJ/(I+sJ) satisfies the steady-state balance sJ(1−φ) = Iφ. -/
theorem steady_coverage_satisfies_balance (x st j : ℝ) (hx : 0 < x) (hst : 0 < st) (hj : 0 < j) :
    st * j * (1 - st * j / (x + st * j)) = x * (st * j / (x + st * j)) := by
  field_simp
  ring

/-- With j the unloaded flux J₀ and J = J₀−bR, the residual IsJ − R(I+sJ) of the rate equation R = IsJ/(I+sJ), cleared of its denominator, equals the loading polynomial P(R). -/
theorem rate_equation_residual_eq_loading_polynomial (r x st j b : ℝ) (hr : 0 < r) (hx : 0 < x) (hst : 0 < st) (hj : 0 < j) (hb : 0 < b) :
    x * st * (j - b * r) - r * (x + st * (j - b * r)) = st * b * r ^ 2 - (st * j + x + st * b * x) * r + st * j * x := by
  ring

/-- With j the unloaded flux J₀, the loading polynomial at the ion-limited rate R = I has the value P(I) = −I². -/
theorem loading_polynomial_at_ion_limit (x st j b : ℝ) (hx : 0 < x) (hst : 0 < st) (hj : 0 < j) (hb : 0 < b) :
    st * b * x ^ 2 - (st * j + x + st * b * x) * x + st * j * x = -x ^ 2 := by
  ring

/-- The loading polynomial, written in terms of I, A and kθ and divided by (A+I)θR, equals y − p(I−R). Here y = (R₀−R)/(θR), p = k/(A+I), and R₀ = AI/(A+I) is the rate at zero load. -/
theorem scaled_loading_polynomial_eq_line_residual (r x a q t : ℝ) (hr : 0 < r) (hx : 0 < x) (ha : 0 < a) (hq : 0 < q) (ht : 0 < t) :
    (q * t * r ^ 2 - (a + x + q * t * x) * r + a * x) / ((a + x) * t * r) = (a * x / (a + x) - r) / (t * r) - q / (a + x) * (x - r) := by
  field_simp
  ring

/-- For R ≠ I, the derivative of the flux balance residual IR/(I−R) + kθR − A with respect to R, at fixed I, A, k and θ, is kθ + (1+w)², where w = R/(I−R). -/
theorem deriv_flux_balance_residual_wrt_etch_rate (r x a q t : ℝ) (hr : 0 < r) (hx : 0 < x) (ha : 0 < a) (hq : 0 < q) (ht : 0 < t)
    (hne : x - r ≠ 0) :
    deriv (fun r ↦ x * r / (x - r) + q * t * r - a) r = q * t + (1 + r / (x - r)) ^ 2 := by
  have hder : HasDerivAt (fun r ↦ x * r / (x - r) + q * t * r - a) _ r :=
    ((((hasDerivAt_id' _).const_mul x).fun_div ((hasDerivAt_id' _).const_sub x) hne).fun_add ((hasDerivAt_id' _).const_mul (q * t))).sub_const a
  rw [hder.deriv]
  field_simp
  ring

/-- For R ≠ I, the derivative of IR/(I−R), the value of sJ given by the rate equation, with respect to I at fixed R is −w², where w = R/(I−R). -/
theorem deriv_required_flux_wrt_ion_limited_rate (r x : ℝ) (hr : 0 < r) (hx : 0 < x) (hne : x - r ≠ 0) :
    deriv (fun x ↦ x * r / (x - r)) x = -(r / (x - r)) ^ 2 := by
  have hder : HasDerivAt (fun x ↦ x * r / (x - r)) _ x :=
    ((hasDerivAt_id' _).mul_const r).fun_div ((hasDerivAt_id' _).sub_const r) hne
  rw [hder.deriv]
  field_simp
  ring

/-- With sJ₀ written as ΛI(1+sb), the expression I + sJ₀ − sbI, which is the denominator I+sJ of the rate equation evaluated at R = I, equals I[1 + Λ + (Λ−1)sb]. -/
theorem rate_denominator_at_ion_limit_in_regime_parameter (x st b L : ℝ) (hx : 0 < x) (hst : 0 < st) (hb : 0 < b) (hL : 0 < L) :
    x + L * x * (1 + st * b) - st * b * x = x * (1 + L + (L - 1) * st * b) := by
  ring

/-- With j the F flux J and R/I = sJ/(I+sJ), the fractional shortfall 1 − R/I of the etch rate from the ion limit equals I/(I+sJ). -/
theorem fractional_shortfall_from_ion_limit (x st j : ℝ) (hx : 0 < x) (hst : 0 < st) (hj : 0 < j) :
    1 - st * j / (x + st * j) = x / (x + st * j) := by
  field_simp
  ring

end LoadingOfAnIonEnhancedSilicon
